import Mathlib

/-!
# Conductance of a quantum-point-contact filament at zero temperature

A filament between two electron reservoirs is modelled as N equal, parallel, one-dimensional channels with two spin states each. Electrons cross coherently and without interacting, at zero temperature. Each channel has one parabolic barrier with transmission T(E) = 1/(1 + exp(−a(E − P))). Here P is the energy of the barrier top above the common Fermi level at zero voltage, and a = 2π/(ħω), where ω sets the curvature of the barrier U(x) = P − mω²x²/2 for electrons of effective mass m. The voltage V leaves the barrier unchanged and drops equally on its two sides. With the elementary charge q > 0, w = qV. The current is (2q/h)·N times the integral of T(E) from −w/2 to w/2. Further, X = exp(aP) and c = cosh(aw/2).
-/

open Real

namespace ConductanceOfAQuantumPointContact

/-- For a barrier top above the equilibrium Fermi level, the derivative with respect to w of the current divided by 2qN/h is, at zero voltage, 1/(1 + exp(aP)). This is the transmission at the equilibrium Fermi level. -/
theorem deriv_scaled_current_at_zero_voltage (a P : ℝ) (ha : 0 < a) (hP : 0 < P) :
    deriv (fun w ↦ w + log ((1 + exp (a * (P - w / 2))) / (1 + exp (a * (P + w / 2)))) / a) 0 = 1 / (1 + exp (a * P)) := by
  have hder : HasDerivAt (fun w ↦ w + log ((1 + exp (a * (P - w / 2))) / (1 + exp (a * (P + w / 2)))) / a) _ 0 :=
    (hasDerivAt_id' _).fun_add ((((((((hasDerivAt_id' _).div_const 2).const_sub P).const_mul a).exp.const_add 1).fun_div (((((hasDerivAt_id' _).div_const 2).const_add P).const_mul a).exp.const_add 1) (by positivity)).log (by positivity)).div_const a)
  rw [hder.deriv]
  field_simp
  ring

/-- The differential conductance divided by 2q²N/h, written as (1 + Xc)/(1 + 2Xc + X²), has the derivative X(X² − 1)/(1 + 2Xc + X²)² with respect to c at fixed X. -/
theorem deriv_scaled_differential_conductance_wrt_cosh (X c : ℝ) (hX : 0 < X) (hc : 0 < c) :
    deriv (fun c ↦ (1 + X * c) / (1 + 2 * X * c + X ^ 2)) c = X * (X ^ 2 - 1) / (1 + 2 * X * c + X ^ 2) ^ 2 := by
  have hder : HasDerivAt (fun c ↦ (1 + X * c) / (1 + 2 * X * c + X ^ 2)) _ c :=
    (((hasDerivAt_id' _).const_mul X).const_add 1).fun_div ((((hasDerivAt_id' _).const_mul (2 * X)).const_add 1).add_const (X ^ 2)) (by positivity)
  rw [hder.deriv]
  ring

end ConductanceOfAQuantumPointContact
